import Mathlib

/-!
# Wedge opening of a bonded wafer pair

Two equal, initially flat wafers are bonded face to face, and a blade holds them apart. Each opened wafer is a slender, linear elastic beam with small slopes, clamped at the crack tip. The blade contact is frictionless, and the stress across the width is zero.

The crack length a runs from the crack tip to the blade contact. There the faces are a distance d apart, and each wafer is displaced by u = d/2 from the bond plane. t is the thickness of one wafer, Em its Young's modulus and B = Em t³/12 its bending stiffness per unit width. P is the blade force on each wafer per unit width.

Gload is minus the derivative with respect to a, at fixed P, of the total potential energy of wafers and loads per unit width. Gform is the elastic energy released per unit of newly opened bond area at fixed d.
-/

open Real

namespace WedgeOpeningOfABondedWafer

/-- The deflection shape v(x) = u(3x²/a² − x³/a³)/2, with x measured from the crack tip, takes the value u at the blade contact x = a. -/
theorem deflection_at_blade_contact (a u : ℝ) (ha : 0 < a) (hu : 0 < u) :
    u * (3 * a ^ 2 / a ^ 2 - a ^ 3 / a ^ 3) / 2 = u := by
  field_simp
  ring

/-- For the total potential energy −P²a³/(3B) of wafers and loads per unit width, minus the derivative with respect to the crack length a at fixed force P is P²a²/B. -/
theorem energy_release_rate_at_fixed_force (a B P Gload : ℝ) (ha : 0 < a) (hB : 0 < B) (hP : 0 < P)
    (eGload : Gload = -deriv (fun a ↦ (-P ^ 2) * a ^ 3 / (3 * B)) a) :
    Gload = P ^ 2 * a ^ 2 / B := by
  subst eGload
  have hder : HasDerivAt (fun a ↦ (-P ^ 2) * a ^ 3 / (3 * B)) _ a :=
    (((hasDerivAt_id' _).fun_pow 3).const_mul (-P ^ 2)).div_const (3 * B)
  rw [hder.deriv]
  ring

/-- For Gform = 3 Em d² t³/(16 a⁴), the relative sensitivity to the crack length, (a/Gform) · ∂Gform/∂a at fixed d, t and Em, is −4. -/
theorem relative_sensitivity_to_crack_length (a d t Em Gform : ℝ) (ha : 0 < a) (hd : 0 < d) (ht : 0 < t) (hEm : 0 < Em)
    (eGform : Gform = 3 * Em * d ^ 2 * t ^ 3 / (16 * a ^ 4)) :
    a * deriv (fun a ↦ 3 * Em * d ^ 2 * t ^ 3 / (16 * a ^ 4)) a / Gform = -4 := by
  subst eGform
  have hder : HasDerivAt (fun a ↦ 3 * Em * d ^ 2 * t ^ 3 / (16 * a ^ 4)) _ a :=
    (hasDerivAt_const _ (3 * Em * d ^ 2 * t ^ 3)).fun_div (((hasDerivAt_id' _).fun_pow 4).const_mul 16) (by positivity)
  rw [hder.deriv]
  field_simp
  ring

/-- For Gform = 3 Em d² t³/(16 a⁴), the relative sensitivity to the opening at the blade, (d/Gform) · ∂Gform/∂d at fixed a, t and Em, is 2. -/
theorem relative_sensitivity_to_blade_opening (a d t Em Gform : ℝ) (ha : 0 < a) (hd : 0 < d) (ht : 0 < t) (hEm : 0 < Em)
    (eGform : Gform = 3 * Em * d ^ 2 * t ^ 3 / (16 * a ^ 4)) :
    d * deriv (fun d ↦ 3 * Em * d ^ 2 * t ^ 3 / (16 * a ^ 4)) d / Gform = 2 := by
  subst eGform
  have hder : HasDerivAt (fun d ↦ 3 * Em * d ^ 2 * t ^ 3 / (16 * a ^ 4)) _ d :=
    ((((hasDerivAt_id' _).fun_pow 2).const_mul (3 * Em)).mul_const (t ^ 3)).div_const (16 * a ^ 4)
  rw [hder.deriv]
  field_simp
  ring

end WedgeOpeningOfABondedWafer
